import Mathlib

/-!
# Bond energy and completed square for a discretised, confined domain edge

A boundary between two lamellae in a block copolymer film has a thickness-averaged sideways displacement u(x). Its free energy is modelled as ∫dx [(Gs/2)(du/dx)² + (ks/2)u²], with stiffness Gs > 0 and confinement constant per unit length ks > 0. The line is discretised into sites at spacing ad > 0, and each interval's confinement is shared equally between its two ends. The displacements of two neighbouring sites are u0 (left) and y (right). The coefficients are Ksy = Gs/ad and Dsy = Gs/ad + ks·ad/2. The part of the line to the left of u0 is taken to hold that site with spring constant sv, assumed positive here, giving it the weight exp(−β·sv·u0²/2), where β is the inverse thermal energy. The transfer integral multiplies this weight by the bond's Boltzmann factor and integrates over u0.
-/

open Real

namespace BondEnergyAndCompletedSquareFor

/-- The energy of a bond, its tension term plus the confinement shared between its two ends, equals (Dsy/2)(u0² + y²) − Ksy·u0·y. -/
theorem bond_energy_as_quadratic_form (Gs ks ad y u0 Dsy Ksy : ℝ) (hGs : 0 < Gs) (hks : 0 < ks) (had : 0 < ad)
    (eDsy : Dsy = Gs / ad + ks * ad / 2) (eKsy : Ksy = Gs / ad) :
    Gs / (2 * ad) * (u0 - y) ^ 2 + ks * ad / 4 * (u0 ^ 2 + y ^ 2) = Dsy / 2 * (u0 ^ 2 + y ^ 2) - Ksy * u0 * y := by
  subst eKsy eDsy
  ring

/-- The quadratic form that multiplies −β/2 in the exponent of the transfer integrand equals (Dsy + sv) times the square of u0 − Ksy·y/(Dsy + sv), plus the term (Dsy − Ksy²/(Dsy + sv))·y², which does not contain u0. -/
theorem transfer_exponent_completed_square (Gs ks ad sv y u0 Dsy Ksy : ℝ) (hGs : 0 < Gs) (hks : 0 < ks) (had : 0 < ad)
    (hsv : 0 < sv) (eDsy : Dsy = Gs / ad + ks * ad / 2) (eKsy : Ksy = Gs / ad) :
    (Dsy + sv) * u0 ^ 2 - 2 * Ksy * u0 * y + Dsy * y ^ 2 = (Dsy + sv) * (u0 - Ksy * y / (Dsy + sv)) ^ 2 + (Dsy - Ksy ^ 2 / (Dsy + sv)) * y ^ 2 := by
  subst eKsy eDsy
  field_simp
  ring

end BondEnergyAndCompletedSquareFor
